import Mathlib

/-!
# Alias weight of two-factor interactions in an unbalanced half-fraction etch experiment

An etch experiment varies power, pressure, electrode gap and wafer temperature at coded levels x₁, x₂, x₃, x₄ = ±1, using the eight settings with x₁x₂x₃x₄ = 1. Seven settings are run r times each and the all-plus setting m times; w = m/r is the replication ratio. The removed oxide thickness is assumed multilinear in the factors, plus zero-mean noise independent of the design. A least-squares fit of only the constant and the four main effects is then biased: the coefficient of each omitted two-factor product enters the expectation of every fitted coefficient with the alias weight f = (w − 1)/(3 + 5w). The theorems take this expression for f as given and establish algebraic identities for it, with w, f and r real. A single missing all-plus run means m = r − 1, that is, w = 1 − 1/r.
-/

open Real

namespace AliasWeightOfTwoFactorInteractions

/-- For a positive replication ratio w, the alias weight f = (w − 1)/(3 + 5w) equals 1/5 − 8/(5(3 + 5w)). -/
theorem alias_weight_eq_one_fifth_minus_remainder (w f : ℝ) (hw : 0 < w) (ef : f = (w - 1) / (3 + 5 * w)) :
    f = 1 / 5 - 8 / (5 * (3 + 5 * w)) := by
  subst ef
  field_simp
  ring

/-- For a positive replication ratio w whose alias weight f satisfies 1 − 5f ≠ 0, the ratio is recovered as w = (1 + 3f)/(1 − 5f). -/
theorem replication_ratio_from_alias_weight (w f : ℝ) (hw : 0 < w) (hne : 1 - 5 * f ≠ 0) (ef : f = (w - 1) / (3 + 5 * w)) :
    (1 + 3 * f) / (1 - 5 * f) = w := by
  subst ef
  field_simp
  ring

/-- At w = 1 − 1/r, corresponding to one missing all-plus run, the alias weight (w − 1)/(3 + 5w) equals −1/(8r − 5), provided r > 0 and the denominators are nonzero. -/
theorem alias_weight_for_one_missing_run (r : ℝ) (hr : 0 < r) (hne : 3 + 5 * (1 - 1 / r) ≠ 0) (hne1 : 8 * r - 5 ≠ 0) :
    (1 - 1 / r - 1) / (3 + 5 * (1 - 1 / r)) = (-1) / (8 * r - 5) := by
  field_simp
  ring

end AliasWeightOfTwoFactorInteractions
